import Mathlib

/-!
# Steady-state bismuth incorporation in growing GaAsBi

GaAs₁₋ₓBiₓ grows at Gr anion layers per unit time. Bi arrives at rate Jb per site in an adsorbed layer of coverage q < 1. It desorbs at rate kd·q or is buried at rate Gr·q in the top crystal layer, whose Bi fraction is x. From there it is expelled back at rate ke·x or frozen into the bulk at rate Gr·x. Gr, Jb, kd and ke are positive and constant in time; ke is proportional to the arsenic supply.

The theorems take the steady-state solution as given, sometimes written out: with Dn = Gr² + kd·(Gr+ke), the coverage is qs = Jb·(Gr+ke)/Dn and the Bi fraction of top layer and bulk is xs = Jb·Gr/Dn. For a Bi supply proportional to the growth rate, rho is Jb/Gr.
-/

open Real

namespace SteadyStateBismuthIncorporationInGrowing

/-- In the steady state, the ratio of the Bi fraction of the crystal to the Bi coverage of the adsorbed layer is Gr/(Gr + ke). -/
theorem bi_fraction_to_coverage_ratio (Gr kd ke Jb Dn qs xs : ℝ) (hGr : 0 < Gr) (hkd : 0 < kd) (hke : 0 < ke) (hJb : 0 < Jb)
    (eDn : Dn = Gr ^ 2 + kd * (Gr + ke)) (eqs : qs = Jb * (Gr + ke) / Dn)
    (exs : xs = Jb * Gr / Dn) :
    xs / qs = Gr / (Gr + ke) := by
  subst exs eqs eDn
  field_simp

/-- In the steady state, the Bi desorption rate kd·qs and the rate Gr·xs of freezing into the bulk add up to the supply Jb. -/
theorem desorption_plus_freezing_equals_supply (Gr kd ke Jb Dn qs xs : ℝ) (hGr : 0 < Gr) (hkd : 0 < kd) (hke : 0 < ke) (hJb : 0 < Jb)
    (eDn : Dn = Gr ^ 2 + kd * (Gr + ke)) (eqs : qs = Jb * (Gr + ke) / Dn)
    (exs : xs = Jb * Gr / Dn) :
    kd * qs + Gr * xs = Jb := by
  subst exs eqs eDn
  field_simp
  ring

/-- At fixed Jb, kd and ke, the derivative of Jb/xs, the Bi supply divided by the steady Bi fraction, with respect to the growth rate Gr is 1 − kd·ke/Gr². -/
theorem deriv_supply_over_bi_fraction_wrt_growth_rate (Gr kd ke Jb : ℝ) (hGr : 0 < Gr) (hkd : 0 < kd) (hke : 0 < ke) (hJb : 0 < Jb) :
    deriv (fun Gr ↦ Jb / (Jb * Gr / (Gr ^ 2 + kd * (Gr + ke)))) Gr = 1 - kd * ke / Gr ^ 2 := by
  have hder : HasDerivAt (fun Gr ↦ Jb / (Jb * Gr / (Gr ^ 2 + kd * (Gr + ke)))) _ Gr :=
    (hasDerivAt_const _ Jb).fun_div (((hasDerivAt_id' _).const_mul Jb).fun_div (((hasDerivAt_id' _).fun_pow 2).fun_add (((hasDerivAt_id' _).add_const ke).const_mul kd)) (by positivity)) (by positivity)
  rw [hder.deriv]
  field_simp
  ring

/-- With the Bi supply Jb = rho·Gr, the steady Bi fraction equals rho/(1 + kd/Gr + kd·ke/Gr²). -/
theorem bi_fraction_for_supply_proportional_to_growth_rate (Gr kd ke rho : ℝ) (hGr : 0 < Gr) (hkd : 0 < kd) (hke : 0 < ke) (hrho : 0 < rho) :
    rho * Gr * Gr / (Gr ^ 2 + kd * (Gr + ke)) = rho / (1 + kd / Gr + kd * ke / Gr ^ 2) := by
  field_simp
  ring

/-- The steady coverage equals the Bi supply Jb divided by kd + Gr²/(Gr + ke), the sum of the desorption rate constant and an effective rate constant for incorporation into the bulk. -/
theorem coverage_eq_supply_over_effective_loss_constant (Gr kd ke Jb Dn qs : ℝ) (hGr : 0 < Gr) (hkd : 0 < kd) (hke : 0 < ke) (hJb : 0 < Jb)
    (eDn : Dn = Gr ^ 2 + kd * (Gr + ke)) (eqs : qs = Jb * (Gr + ke) / Dn) :
    qs = Jb / (kd + Gr ^ 2 / (Gr + ke)) := by
  subst eqs eDn
  field_simp
  ring

/-- At fixed ke, the derivative of the effective incorporation rate constant Gr²/(Gr + ke) with respect to the growth rate Gr is Gr·(Gr + 2·ke)/(Gr + ke)². -/
theorem deriv_effective_incorporation_constant_wrt_growth_rate (Gr ke : ℝ) (hGr : 0 < Gr) (hke : 0 < ke) :
    deriv (fun Gr ↦ Gr ^ 2 / (Gr + ke)) Gr = Gr * (Gr + 2 * ke) / (Gr + ke) ^ 2 := by
  have hder : HasDerivAt (fun Gr ↦ Gr ^ 2 / (Gr + ke)) _ Gr :=
    ((hasDerivAt_id' _).fun_pow 2).fun_div ((hasDerivAt_id' _).add_const ke) (by positivity)
  rw [hder.deriv]
  ring

/-- At fixed Gr, Jb and kd, the logarithmic sensitivity of the steady Bi fraction to the expulsion rate constant, ke·∂(ln xs)/∂ke, equals −kd·ke/Dn. -/
theorem log_sensitivity_of_bi_fraction_to_expulsion (Gr kd ke Jb Dn : ℝ) (hGr : 0 < Gr) (hkd : 0 < kd) (hke : 0 < ke) (hJb : 0 < Jb)
    (eDn : Dn = Gr ^ 2 + kd * (Gr + ke)) :
    ke * deriv (fun ke ↦ log (Jb * Gr / (Gr ^ 2 + kd * (Gr + ke)))) ke = (-kd) * ke / Dn := by
  subst eDn
  have hder : HasDerivAt (fun ke ↦ log (Jb * Gr / (Gr ^ 2 + kd * (Gr + ke)))) _ ke :=
    ((hasDerivAt_const _ (Jb * Gr)).fun_div ((((hasDerivAt_id' _).const_add Gr).const_mul kd).const_add (Gr ^ 2)) (by positivity)).log (by positivity)
  rw [hder.deriv]
  field_simp
  ring

/-- At fixed Gr, Jb and kd, the logarithmic sensitivity of the steady coverage to the expulsion rate constant, ke·∂(ln qs)/∂ke, equals ke·Gr²/((Gr + ke)·Dn). -/
theorem log_sensitivity_of_coverage_to_expulsion (Gr kd ke Jb Dn : ℝ) (hGr : 0 < Gr) (hkd : 0 < kd) (hke : 0 < ke) (hJb : 0 < Jb)
    (eDn : Dn = Gr ^ 2 + kd * (Gr + ke)) :
    ke * deriv (fun ke ↦ log (Jb * (Gr + ke) / (Gr ^ 2 + kd * (Gr + ke)))) ke = ke * Gr ^ 2 / ((Gr + ke) * Dn) := by
  subst eDn
  have hder : HasDerivAt (fun ke ↦ log (Jb * (Gr + ke) / (Gr ^ 2 + kd * (Gr + ke)))) _ ke :=
    ((((hasDerivAt_id' _).const_add Gr).const_mul Jb).fun_div ((((hasDerivAt_id' _).const_add Gr).const_mul kd).const_add (Gr ^ 2)) (by positivity)).log (by positivity)
  rw [hder.deriv]
  field_simp
  ring

end SteadyStateBismuthIncorporationInGrowing
